import Mathlib

/-!
# Vitrification of an isothermally curing thermoset film

A thermoset film cures from zero conversion at constant absolute temperature T with first-order kinetics. It vitrifies when its glass transition temperature reaches T. The glass transition temperature follows the DiBenedetto relation T_g = pa + (qa − pa)·lm·z/(1 − (1 − lm)·z), where z is the conversion, pa and qa are the glass transition temperatures at zero and full conversion, and lm is the dimensionless DiBenedetto parameter.

The reduced vitrification time u is the rate constant at T times the vitrification time, so the conversion at vitrification is 1 − exp(−u). The parameter rr stands for pa/(lm·qa) − 1, here taken as positive. The shape function u·exp(u)/(exp(u) + rr)², multiplied by (qa − pa)/(lm·qa²), equals (u/T²)·dT/du. Its slope is expressed through S(u) = u·(exp(u) − rr)/(exp(u) + rr).
-/

open Real

namespace VitrificationOfAnIsothermallyCuringThermoset

/-- The negative derivative of the reciprocal vitrification temperature 1/T with respect to the reduced vitrification time u is lm·(qa − pa)·exp(u)/(lm·qa·exp(u) + pa − lm·qa)². -/
theorem neg_deriv_reciprocal_vitrification_temperature (u lm pa qa : ℝ) (hu : 0 < u) (hlm : 0 < lm) (hpa : 0 < pa) (hqa : 0 < qa)
    (hne : lm * qa * exp u + pa - lm * qa ≠ 0)
    (hne1 : (lm * qa * exp u + pa - lm * qa) ^ 2 ≠ 0) :
    -deriv (fun u ↦ (lm * exp u + 1 - lm) / (lm * qa * exp u + pa - lm * qa)) u = lm * (qa - pa) * exp u / (lm * qa * exp u + pa - lm * qa) ^ 2 := by
  have hder : HasDerivAt (fun u ↦ (lm * exp u + 1 - lm) / (lm * qa * exp u + pa - lm * qa)) _ u :=
    ((((hasDerivAt_id' _).exp.const_mul lm).add_const 1).sub_const lm).fun_div ((((hasDerivAt_id' _).exp.const_mul (lm * qa)).add_const pa).sub_const (lm * qa)) hne
  rw [hder.deriv]
  ring

/-- The logarithmic derivative of the shape function u·exp(u)/(exp(u) + rr)² with respect to the reduced vitrification time u is (1 − S(u))/u. -/
theorem log_deriv_shape_function (u rr : ℝ) (hu : 0 < u) (hrr : 0 < rr) :
    deriv (fun u ↦ log (u * exp u / (exp u + rr) ^ 2)) u = (1 - u * (exp u - rr) / (exp u + rr)) / u := by
  have hder : HasDerivAt (fun u ↦ log (u * exp u / (exp u + rr) ^ 2)) _ u :=
    (((hasDerivAt_id' _).fun_mul (hasDerivAt_id' _).exp).fun_div (((hasDerivAt_id' _).exp.add_const rr).fun_pow 2) (by positivity)).log (by positivity)
  rw [hder.deriv]
  field_simp
  ring

/-- When the DiBenedetto parameter equals pa/qa, the reciprocal glass transition temperature is (1 − z)/pa + z/qa. This is the Fox mixing rule with the conversion z in place of the weight fraction. -/
theorem dibenedetto_reduces_to_fox_rule (pa qa z : ℝ) (hpa : 0 < pa) (hqa : 0 < qa) (hz : 0 < z)
    (hne : pa + (qa - pa) * (pa / qa) * z / (1 - (1 - pa / qa) * z) ≠ 0)
    (hne1 : 1 - (1 - pa / qa) * z ≠ 0) :
    1 / (pa + (qa - pa) * (pa / qa) * z / (1 - (1 - pa / qa) * z)) = (1 - z) / pa + z / qa := by
  grind

end VitrificationOfAnIsothermallyCuringThermoset
